import Mathlib

/-!
# Angular momentum ladder and the effective mass of the CO₂ bend

Two situations are considered. In the first, with ħ = 1, the angular momentum operators obey [L_x, L_y] = iL_z and cyclic permutations, and L± = L_x ± iL_y. A multiplet has a top vector, which L₊ annihilates; l is its eigenvalue of L_z, and k is the number of times L₋ has been applied to it. Both are taken as positive real numbers.

In the second, a carbon dioxide molecule, linear and symmetric at equilibrium, bends without rotating. Both oxygen atoms move by the same displacement u across the axis, and zero total momentum gives the carbon atom the displacement −(2ma/mb)u. Here ma is the mass of one oxygen atom and mb the mass of the carbon atom. The effective mass μ of the bend is defined by the kinetic energy ½μ|du/dt|², where t is time.
-/

open Real

namespace AngularMomentumLadderAndTheEffective

/-- The eigenvalue of L₊L₋ on the vector reached after k lowerings from the top, l(l + 1) − (l − k)² + (l − k), equals (k + 1)(2l − k). -/
theorem raising_lowering_eigenvalue_factored (l k : ℝ) (hl : 0 < l) (hk : 0 < k) :
    l * (l + 1) - (l - k) ^ 2 + (l - k) = (k + 1) * (2 * l - k) := by
  ring

/-- The effective mass of the bend, written as the oxygen contribution 2ma plus the carbon contribution mb(2ma/mb)², equals 2ma(mb + 2ma)/mb. -/
theorem bending_effective_mass_closed_form (ma mb : ℝ) (hma : 0 < ma) (hmb : 0 < mb) :
    2 * ma + mb * (2 * ma / mb) ^ 2 = 2 * ma * (mb + 2 * ma) / mb := by
  field_simp

end AngularMomentumLadderAndTheEffective
